import Mathlib

/-!
# The Lucovsky photoionisation cross-section of a deep acceptor

A hole of charge qq and effective mass ms, in an isotropic parabolic band of a rigid lattice, is bound by a zero-range potential with ionisation energy Ei0. Light of photon energy En and macroscopic electric field amplitude Ef, in a medium of refractive index nr, frees it with kinetic energy ek = En − Ei0. The field at the centre is Fl times the macroscopic field. In SI units, hb is ħ, e0 the vacuum permittivity, cl the vacuum speed of light and al = qq²/(4π·e0·hb·cl) the fine-structure constant.

The following are taken as given. In the dipole approximation, the golden-rule absorption rate is (2π/hb)·[qq·Fl·Ef/(2·ms·En/hb)]²·P. Here P = (4·ms/(3π))·√Ei0·ek^(3/2)/(ek + Ei0)² is the squared momentum matrix element along the polarisation, summed over final states per unit energy. The cross-section is the rate divided by the photon flux nr·e0·cl·Ef²/(2·En).
-/

open Real

namespace TheLucovskyPhotoionisationCrossSectionOf

/-- The factor multiplying P in the golden-rule rate, divided by the photon flux, equals (Fl²/nr)·4π²·al·hb²/(ms²·En), with the fine-structure constant al written out. The field amplitude Ef cancels. -/
theorem golden_rule_factor_over_photon_flux (hb ms qq Fl Ef En nr e0 cl : ℝ) (hhb : 0 < hb) (hms : 0 < ms) (hqq : 0 < qq)
    (hFl : 0 < Fl) (hEf : 0 < Ef) (hEn : 0 < En) (hnr : 0 < nr) (he0 : 0 < e0) (hcl : 0 < cl) :
    2 * π / hb * (qq * Fl * Ef / (2 * ms * (En / hb))) ^ 2 / (nr * e0 * cl * Ef ^ 2 / (2 * En)) = Fl ^ 2 / nr * 4 * π ^ 2 * (qq ^ 2 / (4 * π * e0 * hb * cl)) * hb ^ 2 / (ms ^ 2 * En) := by
  field_simp

/-- At photon energy En = ek + Ei0, the factor (Fl²/nr)·4π²·al·hb²/(ms²·En) times P equals the Lucovsky cross-section C·√Ei0·ek^(3/2)/En³, with C = (Fl²/nr)·16π·al·hb²/(3·ms). -/
theorem light_factor_times_matrix_element_sum_eq_lucovsky (hb ms Fl nr al Ei0 ek : ℝ) (hhb : 0 < hb) (hms : 0 < ms) (hFl : 0 < Fl) (hnr : 0 < nr)
    (hal : 0 < al) (hEi0 : 0 < Ei0) (hek : 0 < ek) :
    Fl ^ 2 / nr * 4 * π ^ 2 * al * hb ^ 2 / (ms ^ 2 * (ek + Ei0)) * 4 * ms / (3 * π) * √Ei0 * (√ek) ^ 3 / (ek + Ei0) ^ 2 = Fl ^ 2 / nr * 16 * π * al * hb ^ 2 / (3 * ms) * √Ei0 * (√ek) ^ 3 / (ek + Ei0) ^ 3 := by
  field_simp
  ring

/-- At photon energy En = 2·Ei0, the Lucovsky shape √Ei0·(En − Ei0)^(3/2)/En³, which is the cross-section without its prefactor C, has the value 1/(8·Ei0). -/
theorem lucovsky_shape_at_twice_ionisation_energy (Ei0 : ℝ) (hEi0 : 0 < Ei0) :
    √Ei0 * (√(2 * Ei0 - Ei0)) ^ 3 / (2 * Ei0) ^ 3 = 1 / (8 * Ei0) := by
  grind

end TheLucovskyPhotoionisationCrossSectionOf
